import Mathlib

/-!
# The frequency-dependent kernel of the half-filled Hubbard dimer

Two electrons on two equivalent sites (ħ=1) have hopping t>0 and on-site repulsion U>0; Rr=√(U²+16t²). Site potentials ±φ at frequency w perturb the ground state. The linear response of the occupation difference d=⟨n₁−n₂⟩ to φ is chi, with excitation energy w1 and weight (numerator) Zw; chis is the response of the noninteracting Kohn–Sham dimer with the same hopping. The Hartree-exchange-correlation kernel is 1/chis−1/chi; aa is its constant term and bb its coefficient of w². The ground-state average of the kinetic energy T is Tkin, or −2t without interaction.

The singlets form a spin one with Lx=−T/(2t) and Lz=(n₁−n₂)/2. The ground-state averages of Lx and Lx²−Ly² are x0 and q0, and lam is the constant in the combination ⟨LxLy+LyLx⟩−lam·⟨Ly⟩. The closed forms of these quantities enter the theorems as hypotheses.
-/

open Real

namespace TheFrequencyDependentKernelOfThe

/-- For the single-pole responses chi = Zw/(w² − w1²) and chis = 8t/(w² − 4t²), the kernel 1/chis − 1/chi equals aa + bb·w² at positive frequencies away from the poles. -/
theorem kernel_eq_const_add_quadratic (t U w Rr w1 aa bb Zw chi chis : ℝ) (ht : 0 < t) (hU : 0 < U) (hw : 0 < w)
    (hne : w ^ 2 - w1 ^ 2 ≠ 0) (hne1 : w ^ 2 - 4 * t ^ 2 ≠ 0) (hne2 : chis ≠ 0)
    (hne3 : chi ≠ 0) (eRr : Rr = √(U ^ 2 + 16 * t ^ 2)) (ew1 : w1 = (U + Rr) / 2)
    (eaa : aa = Rr * w1 ^ 2 / (32 * t ^ 2) - t / 2) (ebb : bb = (4 * t - Rr) / (32 * t ^ 2))
    (eZw : Zw = 32 * t ^ 2 / Rr) (echi : chi = Zw / (w ^ 2 - w1 ^ 2))
    (echis : chis = 8 * t / (w ^ 2 - 4 * t ^ 2)) :
    1 / chis - 1 / chi = aa + bb * w ^ 2 := by
  subst echis echi eZw ebb eaa ew1 eRr
  field_simp
  ring

/-- The hopping t times the derivative of the ground-state energy (U − √(U² + 16t²))/2 with respect to t, at fixed U, equals the kinetic energy Tkin = −8t²/Rr. -/
theorem hopping_mul_deriv_ground_energy_eq_kinetic_energy (t U Rr Tkin : ℝ) (ht : 0 < t) (hU : 0 < U) (eRr : Rr = √(U ^ 2 + 16 * t ^ 2))
    (eTkin : Tkin = (-8) * t ^ 2 / Rr) :
    t * deriv (fun t ↦ (U - √(U ^ 2 + 16 * t ^ 2)) / 2) t = Tkin := by
  subst eTkin eRr
  have hder : HasDerivAt (fun t ↦ (U - √(U ^ 2 + 16 * t ^ 2)) / 2) _ t :=
    ((((((hasDerivAt_id' _).fun_pow 2).const_mul 16).const_add (U ^ 2)).sqrt (by positivity)).const_sub U).div_const 2
  rw [hder.deriv]
  ring

/-- The kernel's coefficient bb equals (1/(2t) − 1/(−Tkin))/4, a quarter of the difference between the reciprocal magnitudes of the Kohn–Sham and interacting kinetic energies. -/
theorem quadratic_coeff_from_kinetic_energies (t U Rr Tkin bb : ℝ) (ht : 0 < t) (hU : 0 < U) (hne : -Tkin ≠ 0)
    (eRr : Rr = √(U ^ 2 + 16 * t ^ 2)) (eTkin : Tkin = (-8) * t ^ 2 / Rr)
    (ebb : bb = (4 * t - Rr) / (32 * t ^ 2)) :
    bb = (1 / (2 * t) - 1 / (-Tkin)) / 4 := by
  subst ebb eTkin eRr
  field_simp
  ring

/-- The choice lam = (Rr − U)/(4t) satisfies lam·x0 = 2·q0, the condition for the potential to drop out of the linearized equation of motion of ⟨LxLy + LyLx⟩ − lam·⟨Ly⟩. -/
theorem drive_cancellation_condition_holds (t U Rr lam q0 x0 : ℝ) (ht : 0 < t) (hU : 0 < U) (eRr : Rr = √(U ^ 2 + 16 * t ^ 2))
    (elam : lam = (Rr - U) / (4 * t)) (eq0 : q0 = (Rr - U) / (2 * Rr))
    (ex0 : x0 = 4 * t / Rr) :
    lam * x0 = 2 * q0 := by
  subst ex0 eq0 elam eRr
  field_simp

/-- The force-balance expressions for the potential per unit d are (4t² − w²)/(4·(−2t)) in the Kohn–Sham dimer and (w1² − w²)/(4·Tkin) in the interacting one. The first minus the second equals aa + bb·w². -/
theorem force_balance_potential_difference_eq_kernel (t U w Rr Tkin w1 aa bb : ℝ) (ht : 0 < t) (hU : 0 < U) (hw : 0 < w)
    (hne : 4 * ((-2) * t) ≠ 0) (hne1 : 4 * Tkin ≠ 0) (eRr : Rr = √(U ^ 2 + 16 * t ^ 2))
    (eTkin : Tkin = (-8) * t ^ 2 / Rr) (ew1 : w1 = (U + Rr) / 2)
    (eaa : aa = Rr * w1 ^ 2 / (32 * t ^ 2) - t / 2) (ebb : bb = (4 * t - Rr) / (32 * t ^ 2)) :
    (4 * t ^ 2 - w ^ 2) / (4 * ((-2) * t)) - (w1 ^ 2 - w ^ 2) / (4 * Tkin) = aa + bb * w ^ 2 := by
  subst ebb eaa ew1 eTkin eRr
  field_simp
  ring

/-- With the constant Hartree-exchange kernel U/4, the response 1/(1/chis − U/4) equals 8t/(w² − 4t² − 2tU) where the denominators are nonzero. This form has weight 8t and its pole at w² = 4t² + 2tU. -/
theorem hartree_exchange_response_closed_form (t U w chis : ℝ) (ht : 0 < t) (hU : 0 < U) (hw : 0 < w) (hne : w ^ 2 - 4 * t ^ 2 ≠ 0)
    (hne1 : 1 / chis - U / 4 ≠ 0) (hne2 : chis ≠ 0)
    (hne3 : w ^ 2 - 4 * t ^ 2 - 2 * t * U ≠ 0) (echis : chis = 8 * t / (w ^ 2 - 4 * t ^ 2)) :
    1 / (1 / chis - U / 4) = 8 * t / (w ^ 2 - 4 * t ^ 2 - 2 * t * U) := by
  subst echis
  grind

end TheFrequencyDependentKernelOfThe
